import Mathlib

/-!
# Energy bound on the transverse displacement in a curved-channel model of collinear H + H₂

Collinear H + H₂ is modelled as classical motion at total energy Es in a curved channel. The reaction path is a circular arc with polar angle θ, |θ| ≤ π/3, and y is the transverse displacement from it. The potential is V = ½·ks·y² + ss·(V0s − ½·Ds·y²), with ss = cos²(3θ/2). Here V0s is the barrier height, ks is the force constant of the free molecule, and Ds is ks minus the transverse force constant at the saddle.

In the model ks − Ds·ss is positive, so V ≤ Es gives the bound ½y² ≤ (Es − V0s·ss)/(ks − Ds·ss). The torque about the arc's centre is (3/2)·sin 3θ times the factor V0s − ½·Ds·y². Both theorems assume that ks, V0s, Ds, Es and ss are positive and that ks − Ds·ss ≠ 0.
-/

open Real

namespace EnergyBoundOnTheTransverseDisplacement

/-- When ½y² equals its bound (Es − V0s·ss)/(ks − Ds·ss), the torque factor V0s − ½·Ds·y² equals (V0s·ks − Ds·Es)/(ks − Ds·ss). -/
theorem torque_factor_at_transverse_bound (ks V0s Ds Es ss : ℝ) (hks : 0 < ks) (hV0s : 0 < V0s) (hDs : 0 < Ds) (hEs : 0 < Es)
    (hss : 0 < ss) (hne : ks - Ds * ss ≠ 0) :
    V0s - Ds * (Es - V0s * ss) / (ks - Ds * ss) = (V0s * ks - Ds * Es) / (ks - Ds * ss) := by
  field_simp
  ring

/-- The derivative with respect to ss of the bound (Es − V0s·ss)/(ks − Ds·ss) on ½y² is (Ds·Es − V0s·ks)/(ks − Ds·ss)². -/
theorem deriv_of_transverse_bound (ks V0s Ds Es ss : ℝ) (hks : 0 < ks) (hV0s : 0 < V0s) (hDs : 0 < Ds) (hEs : 0 < Es)
    (hss : 0 < ss) (hne : ks - Ds * ss ≠ 0) (hne1 : (ks - Ds * ss) ^ 2 ≠ 0) :
    deriv (fun ss ↦ (Es - V0s * ss) / (ks - Ds * ss)) ss = (Ds * Es - V0s * ks) / (ks - Ds * ss) ^ 2 := by
  have hder : HasDerivAt (fun ss ↦ (Es - V0s * ss) / (ks - Ds * ss)) _ ss :=
    (((hasDerivAt_id' _).const_mul V0s).const_sub Es).fun_div (((hasDerivAt_id' _).const_mul Ds).const_sub ks) hne
  rw [hder.deriv]
  ring

end EnergyBoundOnTheTransverseDisplacement
